import Mathlib

/-!
# Temperature dependence of ion shares in a plasma with metal vapour

A steady, quasi-neutral plasma with Maxwellian electrons contains a process gas and a metal vapour at fixed, uniform neutral densities. Singly charged ions are created only by electron impact and lost only at their own Bohm speed, with a fixed ratio of volume to loss area.

In the theorems, x > 0 is the electron temperature expressed as an energy, and Ea > 0 is the constant energy in the ionisation rate coefficient of one species (gas or metal), which is proportional to exp(−Ea/x). The Bohm speed is proportional to √x. Balancing creation and loss makes that species' ion share, its ion density divided by the electron density, equal to exp(−Ea/x)/√x times a temperature-independent factor. This factor does not affect the logarithmic slope of the share. All derivatives are taken with respect to x.
-/

open Real

namespace TemperatureDependenceOfIonSharesIn

/-- The logarithm of exp(−Ea/x)/√x, the temperature-dependent factor of the ion share, has derivative (Ea − x/2)/x² with respect to the electron temperature x. -/
theorem ion_share_log_slope (x Ea : ℝ) (hx : 0 < x) (hEa : 0 < Ea) :
    deriv (fun x ↦ log (exp ((-Ea) / x) / √x)) x = (Ea - x / 2) / x ^ 2 := by
  have hder : HasDerivAt (fun x ↦ log (exp ((-Ea) / x) / √x)) _ x :=
    (((hasDerivAt_const _ (-Ea)).fun_div (hasDerivAt_id' _) (by positivity)).exp.fun_div ((hasDerivAt_id' _).sqrt (by positivity)) (by positivity)).log (by positivity)
  rw [hder.deriv]
  field_simp
  rw [Real.sq_sqrt (by positivity)]
  ring

/-- The logarithmic slope (Ea − x/2)/x² of the ion share has derivative −2Ea/x³ + 1/(2x²) with respect to the electron temperature x. -/
theorem deriv_of_ion_share_log_slope (x Ea : ℝ) (hx : 0 < x) (hEa : 0 < Ea) :
    deriv (fun x ↦ (Ea - x / 2) / x ^ 2) x = (-2) * Ea / x ^ 3 + 1 / (2 * x ^ 2) := by
  have hder : HasDerivAt (fun x ↦ (Ea - x / 2) / x ^ 2) _ x :=
    (((hasDerivAt_id' _).div_const 2).const_sub Ea).fun_div ((hasDerivAt_id' _).fun_pow 2) (by positivity)
  rw [hder.deriv]
  field_simp
  ring

end TemperatureDependenceOfIonSharesIn
